import Mathlib

/-!
# Truncation error of an artificial boundary in a neutral semiconductor region

Holes are injected steadily from a depletion edge into a uniform neutral n-type region. For electrons and holes respectively, mun, mup are mobilities, nn, pp densities, Dn, Dp diffusion coefficients and Jns, Jps current densities; gr is their common density gradient, Ef the electric field, qq the elementary charge and th the holes' share of the conductivity.

The region is cut at width w; w and position xi are in units of the diffusion length Ls. At low injection the excess hole density u, normalized to 1 at the edge, obeys d²u/dxi² = u; uncut, u = exp(−xi). The cut imposes −du/dxi = s·u, giving the profile ur with reflection coefficient rr = (1−s)/(1+s) and eta = exp(−2w). Fr is the ratio of cut to uncut saturation current. Lk is a decay length assumed at the cut: s = Ls/Lk.
-/

open Real

namespace TruncationErrorOfAnArtificialBoundary

/-- For positive parameters, field and gradient, the drift-diffusion hole current equals the fraction th of the total current plus a diffusion current with coefficient (1 − th)·Dp + th·Dn. -/
theorem hole_current_in_terms_of_total_current (mun mup nn pp Dn Dp Ef gr qq Jns Jps th : ℝ) (hmun : 0 < mun) (hmup : 0 < mup)
    (hnn : 0 < nn) (hpp : 0 < pp) (hDn : 0 < Dn) (hDp : 0 < Dp) (hEf : 0 < Ef) (hgr : 0 < gr)
    (hqq : 0 < qq) (eJns : Jns = qq * mun * nn * Ef + qq * Dn * gr)
    (eJps : Jps = qq * mup * pp * Ef - qq * Dp * gr)
    (eth : th = mup * pp / (mun * nn + mup * pp)) :
    Jps = th * (Jps + Jns) - qq * ((1 - th) * Dp + th * Dn) * gr := by
  subst eth eJps eJns
  field_simp
  ring

/-- For rr > 0, minus the slope of the cut profile with respect to xi at the depletion edge equals the current factor Fr = (1 − rr·eta)/(1 + rr·eta). -/
theorem current_factor_eq_neg_slope_at_junction (w rr eta Fr : ℝ) (hw : 0 < w) (hrr : 0 < rr) (eeta : eta = exp ((-2) * w))
    (eFr : Fr = (1 - rr * eta) / (1 + rr * eta)) :
    -deriv (fun xi ↦ (exp (-xi) + rr * exp ((-2) * w) * exp xi) / (1 + rr * exp ((-2) * w))) 0 = Fr := by
  subst eFr eeta
  have hder : HasDerivAt (fun xi ↦ (exp (-xi) + rr * exp ((-2) * w) * exp xi) / (1 + rr * exp ((-2) * w))) _ 0 :=
    ((hasDerivAt_id' _).fun_neg.exp.fun_add ((hasDerivAt_id' _).exp.const_mul (rr * exp ((-2) * w)))).div_const (1 + rr * exp ((-2) * w))
  rw [hder.deriv]
  simp
  ring

/-- For rr > 0, the relative error Fr − 1 of the saturation current equals −2·rr·eta/(1 + rr·eta). -/
theorem relative_truncation_error_formula (w rr eta Fr : ℝ) (hw : 0 < w) (hrr : 0 < rr) (eeta : eta = exp ((-2) * w))
    (eFr : Fr = (1 - rr * eta) / (1 + rr * eta)) :
    Fr - 1 = (-2) * rr * eta / (1 + rr * eta) := by
  subst eFr eeta
  field_simp
  ring

/-- At fixed width and for rr > 0, the derivative of the current factor with respect to the reflection coefficient is −2·eta/(1 + rr·eta)². -/
theorem deriv_current_factor_wrt_reflection_coefficient (w rr eta : ℝ) (hw : 0 < w) (hrr : 0 < rr) (eeta : eta = exp ((-2) * w)) :
    deriv (fun rr ↦ (1 - rr * exp ((-2) * w)) / (1 + rr * exp ((-2) * w))) rr = (-2) * eta / (1 + rr * eta) ^ 2 := by
  subst eeta
  have hder : HasDerivAt (fun rr ↦ (1 - rr * exp ((-2) * w)) / (1 + rr * exp ((-2) * w))) _ rr :=
    (((hasDerivAt_id' _).mul_const (exp ((-2) * w))).const_sub 1).fun_div (((hasDerivAt_id' _).mul_const (exp ((-2) * w))).const_add 1) (by positivity)
  rw [hder.deriv]
  ring

/-- For s = 1, the cut profile equals the uncut profile exp(−xi) at every positive position and width. -/
theorem transparent_cut_profile_eq_uncut_profile (xi w : ℝ) (hxi : 0 < xi) (hw : 0 < w) (hne : 1 + (1 - 1) / (1 + 1) * exp ((-2) * w) ≠ 0) :
    (exp (-xi) + (1 - 1) / (1 + 1) * exp ((-2) * w) * exp xi) / (1 + (1 - 1) / (1 + 1) * exp ((-2) * w)) = exp (-xi) := by
  ring

/-- With s = Ls/Lk, the reflection coefficient (1 − s)/(1 + s) equals (Lk − Ls)/(Lk + Ls). -/
theorem reflection_coefficient_of_mismatched_length (Ls Lk : ℝ) (hLs : 0 < Ls) (hLk : 0 < Lk) :
    (1 - Ls / Lk) / (1 + Ls / Lk) = (Lk - Ls) / (Lk + Ls) := by
  field_simp

/-- For rr > 0 and xi > 0, the cut profile minus the uncut profile equals −(Fr − 1)·sinh(xi), where Fr − 1 is the relative error of the saturation current. -/
theorem density_error_eq_neg_current_error_mul_sinh (xi w rr eta Fr ur : ℝ) (hxi : 0 < xi) (hw : 0 < w) (hrr : 0 < rr)
    (eeta : eta = exp ((-2) * w)) (eFr : Fr = (1 - rr * eta) / (1 + rr * eta))
    (eur : ur = (exp (-xi) + rr * eta * exp xi) / (1 + rr * eta)) :
    ur - exp (-xi) = (-(Fr - 1)) * sinh xi := by
  subst eur eFr eeta
  simp only [Real.sinh_eq, Real.cosh_eq, Real.tanh_eq_sinh_div_cosh]
  field_simp
  ring

end TruncationErrorOfAnArtificialBoundary
